import Mathlib

/-!
# Switching and silencing rates from bursts of anomalous telegraph noise

A defect in a transistor's gate stack switches between states 1 and 2, which give different drain currents. From state 2 it can also pass to a metastable state 3, which causes the silence between bursts and has the current level of state 1 or of state 2. There is no direct path between 1 and 3. The process is Markovian with constant rates: b21 is the rate of 2 → 1 and b23 that of 2 → 3, both positive. The mean number of visible current pulses per visible burst is mb, and ub is the mean length of the complete visits to state 2 within visible bursts. The expressions mb = 1 + b21/b23 and ub = 1/(b21 + b23) enter as premises.
-/

open Real

namespace SwitchingAndSilencingRatesFromBursts

/-- The rate of the transition from state 2 to the silent state 3 is the reciprocal of the product of the mean number of visible pulses and the mean length of a visit to state 2. -/
theorem silencing_rate_from_mean_pulse_number_and_visit_length (b21 b23 mb ub : ℝ) (hb21 : 0 < b21) (hb23 : 0 < b23) (emb : mb = 1 + b21 / b23)
    (eub : ub = 1 / (b21 + b23)) :
    1 / (mb * ub) = b23 := by
  subst eub emb
  field_simp
  ring

/-- The rate of the transition from state 2 to state 1 is the mean number of visible pulses minus one, divided by the product of the mean number of visible pulses and the mean length of a visit to state 2. -/
theorem return_rate_from_mean_pulse_number_and_visit_length (b21 b23 mb ub : ℝ) (hb21 : 0 < b21) (hb23 : 0 < b23) (emb : mb = 1 + b21 / b23)
    (eub : ub = 1 / (b21 + b23)) :
    (mb - 1) / (mb * ub) = b21 := by
  subst eub emb
  field_simp
  ring

end SwitchingAndSilencingRatesFromBursts
